import Mathlib

/-!
# Nitrogen fraction in GaPN against growth rate

In the growth of GaP₁₋ₓNₓ, N takes over a P-occupied top site at rate J, N on a top site desorbs at rate k and is replaced at once by P, and a column of group-V sites receives its next monolayer, with P on top, at rate G. All three rates are constant in time. Under random burial, theta is the fraction of top sites holding N at time t, th0 is its value at time 0, and lam = J + G + k. In the dilute alloy (J ≪ G + k), the steady N fraction of the solid's group-V sites is xl, or xa and xb at the growth rates Ga and Gb. For regular burial, where every top site is exposed for exactly 1/G, xreg is the N fraction of the dilute solid and threg the fraction of top sites holding N, averaged over the exposure.
-/

open Real

namespace NitrogenFractionInGapnAgainstGrowth

/-- The exponential formula for the N coverage theta satisfies the rate equation dθ/dt = J(1 − θ) − (G + k)θ, with gain by supply and loss by burial and desorption. -/
theorem coverage_satisfies_rate_equation (J G k t th0 lam theta : ℝ) (hJ : 0 < J) (hG : 0 < G) (hk : 0 < k) (ht : 0 < t)
    (hth0 : 0 < th0) (elam : lam = J + G + k)
    (etheta : theta = J / lam + (th0 - J / lam) * exp ((-lam) * t)) :
    deriv (fun t ↦ J / (J + G + k) + (th0 - J / (J + G + k)) * exp ((-(J + G + k)) * t)) t = J * (1 - theta) - (G + k) * theta := by
  subst etheta elam
  have hder : HasDerivAt (fun t ↦ J / (J + G + k) + (th0 - J / (J + G + k)) * exp ((-(J + G + k)) * t)) _ t :=
    (((hasDerivAt_id' _).const_mul (-(J + G + k))).exp.const_mul (th0 - J / (J + G + k))).const_add (J / (J + G + k))
  rw [hder.deriv]
  field_simp
  ring

/-- At time 0 the formula for the N coverage gives the initial coverage th0. -/
theorem coverage_at_time_zero (J G k th0 : ℝ) (hJ : 0 < J) (hG : 0 < G) (hk : 0 < k) (hth0 : 0 < th0) :
    J / (J + G + k) + (th0 - J / (J + G + k)) * exp ((-(J + G + k)) * 0) = th0 := by
  norm_num

/-- For the dilute law xl = J/(G + k), the local exponent d ln xl / d ln G at fixed J and k is −G/(G + k). -/
theorem local_exponent_of_nitrogen_fraction (J G k xl : ℝ) (hJ : 0 < J) (hG : 0 < G) (hk : 0 < k) (exl : xl = J / (G + k)) :
    G * deriv (fun G ↦ J / (G + k)) G / xl = (-G) / (G + k) := by
  subst exl
  have hder : HasDerivAt (fun G ↦ J / (G + k)) _ G :=
    (hasDerivAt_const _ J).fun_div ((hasDerivAt_id' _).add_const k) (by positivity)
  rw [hder.deriv]
  field_simp
  ring

/-- If two runs with equal J and k follow the dilute law and differ in 1/x, the supply rate J is the difference of their growth rates divided by the difference of their inverse N fractions. -/
theorem supply_rate_from_two_growth_runs (J k Ga Gb xa xb : ℝ) (hJ : 0 < J) (hk : 0 < k) (hGa : 0 < Ga) (hGb : 0 < Gb)
    (hne : 1 / xb - 1 / xa ≠ 0) (exa : xa = J / (Ga + k)) (exb : xb = J / (Gb + k)) :
    (Gb - Ga) / (1 / xb - 1 / xa) = J := by
  subst exb exa
  grind

/-- Under the dilute law, the desorption rate k equals J/xa − Ga, where xa is the N fraction at growth rate Ga. -/
theorem desorption_rate_from_supply_and_fraction (J k Ga xa : ℝ) (hJ : 0 < J) (hk : 0 < k) (hGa : 0 < Ga) (exa : xa = J / (Ga + k)) :
    J / xa - Ga = k := by
  subst exa
  field_simp
  ring

/-- With the regular-burial expressions for xreg and threg, the burial rate G·xreg and the desorption rate k·threg of N add up to the supply rate J. -/
theorem nitrogen_balance_for_regular_burial (J G k threg xreg : ℝ) (hJ : 0 < J) (hG : 0 < G) (hk : 0 < k)
    (ethreg : threg = J / k * (1 - G / k * (1 - exp ((-k) / G))))
    (exreg : xreg = J / k * (1 - exp ((-k) / G))) :
    G * xreg + k * threg = J := by
  subst exreg ethreg
  field_simp
  ring

/-- When the desorption rate equals the growth rate G, the dilute N fraction for regular burial is 2(1 − 1/e) times the one for random burial. -/
theorem regular_to_random_burial_ratio_at_equal_rates (J G : ℝ) (hJ : 0 < J) (hG : 0 < G) :
    J / G * (1 - exp ((-G) / G)) / (J / (G + G)) = 2 * (1 - exp (-1)) := by
  field_simp
  ring

end NitrogenFractionInGapnAgainstGrowth
